import Mathlib

/-!
# Surface waves on a dielectric–plasma boundary

A TM surface wave of fixed frequency ω runs along the sharp plane boundary between a lossless dielectric and a uniform, cold, collisionless plasma without a static magnetic field. Both media are non-magnetic. The relative permittivity of the dielectric is dd, that of the plasma is −(dd + s), so s is minus the sum of the two. The vacuum wavenumber is q0 = ω/c. The wavenumber k along the boundary is given by k² = q0²·dd·(dd + s)/s. In a medium of relative permittivity ε, the squared decay constant of the fields away from the boundary is k² − ε·q0². X is the electron density divided by the critical density ε₀mω²/e², with m the electron mass and e the elementary charge. The plasma permittivity is then 1 − X, so s = X − 1 − dd.
-/

open Real

namespace SurfaceWavesOnADielectricPlasma

/-- With the given k², the squared decay constant in the dielectric times the squared plasma permittivity equals the squared decay constant in the plasma times the squared dielectric permittivity. This is the TM boundary condition in squared form. -/
theorem wavenumber_satisfies_squared_tm_condition (dd s q0 : ℝ) (hdd : 0 < dd) (hs : 0 < s) (hq0 : 0 < q0) :
    (q0 ^ 2 * dd * (dd + s) / s - dd * q0 ^ 2) * (dd + s) ^ 2 = (q0 ^ 2 * dd * (dd + s) / s + (dd + s) * q0 ^ 2) * dd ^ 2 := by
  field_simp
  ring

/-- The squared decay constant in the dielectric, k² − dd·q0², is the square of q0·dd/√s. -/
theorem sq_decay_constant_in_dielectric (dd s q0 : ℝ) (hdd : 0 < dd) (hs : 0 < s) (hq0 : 0 < q0) :
    q0 ^ 2 * dd * (dd + s) / s - dd * q0 ^ 2 = (q0 * dd / √s) ^ 2 := by
  field_simp
  rw [Real.sq_sqrt (by positivity)]
  ring

/-- The squared decay constant in the plasma, k² + (dd + s)·q0², is the square of q0·(dd + s)/√s. -/
theorem sq_decay_constant_in_plasma (dd s q0 : ℝ) (hdd : 0 < dd) (hs : 0 < s) (hq0 : 0 < q0) :
    q0 ^ 2 * dd * (dd + s) / s + (dd + s) * q0 ^ 2 = (q0 * (dd + s) / √s) ^ 2 := by
  grind

/-- The derivative of k²/q0² = dd·(X − 1)/(X − 1 − dd) with respect to the density ratio X, at fixed dd, is −dd²/(X − 1 − dd)² wherever X ≠ 1 + dd. -/
theorem deriv_sq_wavenumber_ratio_wrt_density_ratio (dd X : ℝ) (hdd : 0 < dd) (hX : 0 < X) (hne : X - 1 - dd ≠ 0)
    (hne1 : (X - 1 - dd) ^ 2 ≠ 0) :
    deriv (fun X ↦ dd * (X - 1) / (X - 1 - dd)) X = (-dd ^ 2) / (X - 1 - dd) ^ 2 := by
  have hder : HasDerivAt (fun X ↦ dd * (X - 1) / (X - 1 - dd)) _ X :=
    (((hasDerivAt_id' _).sub_const 1).const_mul dd).fun_div (((hasDerivAt_id' _).sub_const 1).sub_const dd) hne
  rw [hder.deriv]
  ring

end SurfaceWavesOnADielectricPlasma
